import Mathlib

/-!
# Boundary conditions of the steady self-interstitial excess in a layer with surface and bulk loss

Antimony–vacancy clustering in a silicon layer of thickness L ejects self-interstitials at a uniform, constant rate G per volume. They diffuse with constant diffusivity D, and their excess u over equilibrium is removed in the bulk at the rate u/τ. The steady state is modelled by D u″ − u/τ + G = 0 in the depth x. The surface absorbs at a finite velocity k, so D u′(0) = k u(0), and no flux crosses x = L.

In the theorems, xi = x/L is the scaled depth, p = L/√(Dτ) is the thickness divided by the diffusion length, and b = kL/D is the scaled surface absorption velocity. Both theorems concern the steady profile of u in units of GL²/D,

(1 − cosh(p(1 − xi)) / (cosh p + p sinh p / b)) / p²,

and derivatives are taken with respect to xi.
-/

open Real

namespace BoundaryConditionsOfTheSteadySelf

/-- For positive p and b, the slope of the scaled excess profile at the surface xi = 0 equals b times its value there. This is the surface condition D u′(0) = k u(0) in scaled form. -/
theorem steady_profile_satisfies_surface_absorption_condition (p b : ℝ) (hp : 0 < p) (hb : 0 < b) :
    deriv (fun xi ↦ (1 - cosh (p * (1 - xi)) / (cosh p + p * sinh p / b)) / p ^ 2) 0 = b * ((1 - cosh (p * (1 - 0)) / (cosh p + p * sinh p / b)) / p ^ 2) := by
  have hder : HasDerivAt (fun xi ↦ (1 - cosh (p * (1 - xi)) / (cosh p + p * sinh p / b)) / p ^ 2) _ 0 :=
    (((((hasDerivAt_id' _).const_sub 1).const_mul p).cosh.div_const (cosh p + p * sinh p / b)).const_sub 1).div_const (p ^ 2)
  rw [hder.deriv]
  field_simp
  ring

/-- For positive p and b, the scaled excess profile has zero slope at xi = 1, so no diffusive flux crosses the deep edge x = L. -/
theorem steady_profile_has_no_flux_at_deep_edge (p b : ℝ) (hp : 0 < p) (hb : 0 < b) :
    deriv (fun xi ↦ (1 - cosh (p * (1 - xi)) / (cosh p + p * sinh p / b)) / p ^ 2) 1 = 0 := by
  have hder : HasDerivAt (fun xi ↦ (1 - cosh (p * (1 - xi)) / (cosh p + p * sinh p / b)) / p ^ 2) _ 1 :=
    (((((hasDerivAt_id' _).const_sub 1).const_mul p).cosh.div_const (cosh p + p * sinh p / b)).const_sub 1).div_const (p ^ 2)
  rw [hder.deriv]
  norm_num

end BoundaryConditionsOfTheSteadySelf
